import Mathlib

/-!
# Axial profile of a radial heat-conduction mode in a cooled die

Heat enters a semiconductor die through a circular contact pad and leaves through its base to a coolant. The model cell is a cylinder of radius b and thickness t with an adiabatic side wall, uniform constant conductivity k and a uniform heat transfer coefficient h at the base. Conduction is steady and the pad flux is axisymmetric. The temperature above the coolant is its cross-section mean plus radial modes J₀(dd·r/b), where r is the distance from the axis and dd a positive zero of the Bessel function J₁. Each of these modes varies with depth z in proportion to

v(zq) = [dd·cosh(dd·(tq − zq)) + Bq·sinh(dd·(tq − zq))] / (dd·[dd·sinh(dd·tq) + Bq·cosh(dd·tq)]).

Here zq = z/b is the scaled depth from the pad face, tq = t/b the scaled thickness and Bq = h·b/k the Biot number.
-/

open Real

namespace AxialProfileOfARadialHeat

/-- At the pad face, zq = 0, the negative derivative −dv/dzq equals 1. The profile v thus carries a scaled flux of one into the die there. -/
theorem mode_profile_unit_flux_at_pad_face (dd Bq tq : ℝ) (hdd : 0 < dd) (hBq : 0 < Bq) (htq : 0 < tq) :
    -deriv (fun zq ↦ (dd * cosh (dd * (tq - zq)) + Bq * sinh (dd * (tq - zq))) / (dd * (dd * sinh (dd * tq) + Bq * cosh (dd * tq)))) 0 = 1 := by
  have hder : HasDerivAt (fun zq ↦ (dd * cosh (dd * (tq - zq)) + Bq * sinh (dd * (tq - zq))) / (dd * (dd * sinh (dd * tq) + Bq * cosh (dd * tq)))) _ 0 :=
    (((((hasDerivAt_id' _).const_sub tq).const_mul dd).cosh.const_mul dd).fun_add ((((hasDerivAt_id' _).const_sub tq).const_mul dd).sinh.const_mul Bq)).div_const (dd * (dd * sinh (dd * tq) + Bq * cosh (dd * tq)))
  rw [hder.deriv]
  field_simp
  ring

/-- At the base, zq = tq, the negative derivative −dv/dzq equals Bq times the value of v there. This is the convective cooling condition in scaled form. -/
theorem mode_profile_convective_condition_at_base (dd Bq tq : ℝ) (hdd : 0 < dd) (hBq : 0 < Bq) (htq : 0 < tq) :
    -deriv (fun zq ↦ (dd * cosh (dd * (tq - zq)) + Bq * sinh (dd * (tq - zq))) / (dd * (dd * sinh (dd * tq) + Bq * cosh (dd * tq)))) tq = Bq * ((dd * cosh (dd * (tq - tq)) + Bq * sinh (dd * (tq - tq))) / (dd * (dd * sinh (dd * tq) + Bq * cosh (dd * tq)))) := by
  have hder : HasDerivAt (fun zq ↦ (dd * cosh (dd * (tq - zq)) + Bq * sinh (dd * (tq - zq))) / (dd * (dd * sinh (dd * tq) + Bq * cosh (dd * tq)))) _ tq :=
    (((((hasDerivAt_id' _).const_sub tq).const_mul dd).cosh.const_mul dd).fun_add ((((hasDerivAt_id' _).const_sub tq).const_mul dd).sinh.const_mul Bq)).div_const (dd * (dd * sinh (dd * tq) + Bq * cosh (dd * tq)))
  rw [hder.deriv]
  simp
  ring

/-- At the pad face, the value v(0) equals (dd + Bq·tanh(dd·tq)) / (dd·(dd·tanh(dd·tq) + Bq)). -/
theorem mode_profile_value_at_pad_face (dd Bq tq : ℝ) (hdd : 0 < dd) (hBq : 0 < Bq) (htq : 0 < tq) :
    (dd * cosh (dd * (tq - 0)) + Bq * sinh (dd * (tq - 0))) / (dd * (dd * sinh (dd * tq) + Bq * cosh (dd * tq))) = (dd + Bq * tanh (dd * tq)) / (dd * (dd * tanh (dd * tq) + Bq)) := by
  simp only [Real.sinh_eq, Real.cosh_eq, Real.tanh_eq_sinh_div_cosh]
  field_simp
  ring

end AxialProfileOfARadialHeat
